import Mathlib

/-!
# Dopant activation and diffusion budgets in a spike anneal

A wafer is heated linearly to a peak temperature Tₚ and immediately cooled linearly; S is the sum of the reciprocal ramp rates. Activation (i=1) and diffusion (i=2) follow Kᵢ = Aᵢ·exp(−Eᵢ/(k_B·T)), with constant Aᵢ and Eᵢ, and have thermal budgets Bᵢ = ∫Kᵢ dt. For large x = Eᵢ/(k_B·Tₚ), their leading forms are S·(k_B·Tₚ²/Eᵢ)·Kᵢ(Tₚ).

In the first theorem, q = 1/x, and z = x·(Tₚ−T)/Tₚ is the scaled time from the peak, so exp(−z/(1−qz)) = Kᵢ(T)/Kᵢ(Tₚ).

In the second, u = Tₚ, a = E₁/k_B and b = E₂/k_B. With the leading forms and B₁ fixed, ln S = a/u − 2·ln u and ln B₂ = −(b−a)/u, up to additive constants.

In the third, u is the absolute temperature T, and a = Eᵢ/k_B for either process.
-/

open Real

namespace DopantActivationAndDiffusionBudgetsIn

/-- At fixed scaled time z > 0, the derivative of the budget integrand exp(−z/(1−qz)) with respect to q = 1/x, taken at q = 0, is −z²·exp(−z). -/
theorem budget_integrand_first_order_coefficient (z : ℝ) (hz : 0 < z) (hne : 1 - 0 * z ≠ 0) :
    deriv (fun q ↦ exp ((-z) / (1 - q * z))) 0 = (-z ^ 2) * exp (-z) := by
  have hder : HasDerivAt (fun q ↦ exp ((-z) / (1 - q * z))) _ 0 :=
    ((hasDerivAt_const _ (-z)).fun_div (((hasDerivAt_id' _).mul_const z).const_sub 1) (by positivity)).exp
  rw [hder.deriv]
  ring

/-- For the leading forms at fixed activation budget, the derivative of ln B₂ with respect to the peak temperature u, divided by the nonzero derivative of ln S, equals −(b−a)/(a+2u), that is −(E₂−E₁)/(E₁+2k_B·Tₚ). -/
theorem log_slope_of_diffusion_budget_at_fixed_activation (u a b : ℝ) (hu : 0 < u) (ha : 0 < a) (hb : 0 < b)
    (hne : deriv (fun u ↦ a / u - 2 * log u) u ≠ 0) :
    deriv (fun u ↦ (-(b - a)) / u) u / deriv (fun u ↦ a / u - 2 * log u) u = (-(b - a)) / (a + 2 * u) := by
  have hder1 : HasDerivAt (fun u ↦ (-(b - a)) / u) _ u :=
    (hasDerivAt_const _ (-(b - a))).fun_div (hasDerivAt_id' _) (by positivity)
  have hder2 : HasDerivAt (fun u ↦ a / u - 2 * log u) _ u :=
    ((hasDerivAt_const _ a).fun_div (hasDerivAt_id' _) (by positivity)).fun_sub (((hasDerivAt_id' _).log (by positivity)).const_mul 2)
  rw [hder1.deriv, hder2.deriv]
  grind

/-- The derivative of (u²/a)·exp(−a/u) with respect to the temperature u is the Arrhenius factor exp(−a/u) multiplied by 1 + 2u/a, that is by 1 + 2k_B·T/Eᵢ. -/
theorem temperature_derivative_of_weighted_arrhenius_factor (u a : ℝ) (hu : 0 < u) (ha : 0 < a) :
    deriv (fun u ↦ u ^ 2 / a * exp ((-a) / u)) u = (1 + 2 * u / a) * exp ((-a) / u) := by
  have hder : HasDerivAt (fun u ↦ u ^ 2 / a * exp ((-a) / u)) _ u :=
    (((hasDerivAt_id' _).fun_pow 2).div_const a).fun_mul ((hasDerivAt_const _ (-a)).fun_div (hasDerivAt_id' _) (by positivity)).exp
  rw [hder.deriv]
  field_simp
  ring

end DopantActivationAndDiffusionBudgetsIn
